import Mathlib

/-!
# Relative humidity at fixed vapour pressure and the permitted cooling

Air is warmed or cooled at fixed water-vapour pressure. Its relative humidity h is this pressure divided by the saturation pressure over liquid water. The vapour is ideal, the liquid's molar volume is neglected, and the molar latent heat of vaporisation Lm is constant. With Rg the gas constant, Tt the absolute temperature and Tz a reference temperature at which the humidity is h₀, the Clausius–Clapeyron equation gives h/h₀ = exp(v·(Tz/Tt − 1)), where v = Lm/(Rg·Tz) is the dimensionless latent heat.

Now let the humidity equal a set value hₛ at Tz, with a permitted deviation Δ, and put z = ln(1 + Δ/hₛ). The permitted cooling, the temperature drop below Tz at which h reaches hₛ + Δ, is then Tz·z/(v + z). The theorems take these two expressions as given and differentiate them.
-/

open Real

namespace RelativeHumidityAtFixedVapourPressure

/-- For positive Lm, Rg, Tt and Tz, the logarithm of the humidity ratio h/h₀ = exp(Lm/(Rg·Tz)·(Tz/Tt − 1)) has derivative −Lm/(Rg·Tt²) with respect to the temperature Tt. -/
theorem temperature_derivative_of_log_humidity_ratio (Lm Rg Tt Tz : ℝ) (hLm : 0 < Lm) (hRg : 0 < Rg) (hTt : 0 < Tt) (hTz : 0 < Tz) :
    deriv (fun Tt ↦ log (exp (Lm / (Rg * Tz) * (Tz / Tt - 1)))) Tt = (-Lm) / (Rg * Tt ^ 2) := by
  have hder : HasDerivAt (fun Tt ↦ log (exp (Lm / (Rg * Tz) * (Tz / Tt - 1)))) _ Tt :=
    ((((hasDerivAt_const _ Tz).fun_div (hasDerivAt_id' _) (by positivity)).sub_const 1).const_mul (Lm / (Rg * Tz))).exp.log (by positivity)
  rw [hder.deriv]
  field_simp
  ring

/-- For positive Tz, v and z, the permitted cooling Tz·z/(v + z) has derivative −Tz·z/(v + z)² with respect to the dimensionless latent heat v, at fixed Tz and z. -/
theorem derivative_of_permitted_cooling_wrt_dimensionless_latent_heat (Tz v z : ℝ) (hTz : 0 < Tz) (hv : 0 < v) (hz : 0 < z) :
    deriv (fun v ↦ Tz * z / (v + z)) v = (-Tz) * z / (v + z) ^ 2 := by
  have hder : HasDerivAt (fun v ↦ Tz * z / (v + z)) _ v :=
    (hasDerivAt_const _ (Tz * z)).fun_div ((hasDerivAt_id' _).add_const z) (by positivity)
  rw [hder.deriv]
  ring

end RelativeHumidityAtFixedVapourPressure
